import Mathlib

/-!
# Transmission dip of a disk resonator coupled to a bus waveguide

A silicon disk is coupled to one bus waveguide. One travelling mode is excited, the response is linear, and the coupler has no loss or reflection. The stored energy leaves at the rate ki through absorption, scattering and radiation, and at the rate ke into the bus. The detuning x is the angular frequency of the light minus that of the resonance. Tx is the transmitted power at detuning x, divided by its off-resonance value. The model gives Tx = [x² + (ki − ke)²/4] / [x² + (ki + ke)²/4], and the depth of the dip is 1 − Tx. Where k and s appear, k is the total decay rate, the sum of the intrinsic and the coupling rate, and s is the square root of the transmission on resonance.
-/

open Real

namespace TransmissionDipOfADiskResonator

/-- At detuning x, the depth of the transmission dip is the product of the intrinsic and coupling rates, divided by the sum of the squared detuning and a quarter of the squared total rate. -/
theorem dip_depth_eq_product_of_rates_over_lorentzian_denominator (x ki ke Tx : ℝ) (hki : 0 < ki) (hke : 0 < ke) (hne : x ^ 2 + (ki + ke) ^ 2 / 4 ≠ 0)
    (eTx : Tx = (x ^ 2 + (ki - ke) ^ 2 / 4) / (x ^ 2 + (ki + ke) ^ 2 / 4)) :
    1 - Tx = ki * ke / (x ^ 2 + (ki + ke) ^ 2 / 4) := by
  subst eTx
  field_simp
  ring

/-- At a detuning of half the total decay rate, the depth of the transmission dip is half its value on resonance. -/
theorem dip_depth_halved_at_half_total_rate (ki ke : ℝ) (hki : 0 < ki) (hke : 0 < ke) (hne : 0 ^ 2 + (ki + ke) ^ 2 / 4 ≠ 0) :
    1 - (((ki + ke) / 2) ^ 2 + (ki - ke) ^ 2 / 4) / (((ki + ke) / 2) ^ 2 + (ki + ke) ^ 2 / 4) = (1 - (0 ^ 2 + (ki - ke) ^ 2 / 4) / (0 ^ 2 + (ki + ke) ^ 2 / 4)) / 2 := by
  field_simp
  ring

/-- If the intrinsic rate is k(1 + s)/2 and the coupling rate is the smaller value k(1 − s)/2, the model's transmission on resonance is s². -/
theorem resonant_transmission_of_undercoupled_rates (k s : ℝ) (hk : 0 < k) (hs : 0 < s)
    (hne : 0 ^ 2 + (k * (1 + s) / 2 + k * (1 - s) / 2) ^ 2 / 4 ≠ 0) :
    (0 ^ 2 + (k * (1 + s) / 2 - k * (1 - s) / 2) ^ 2 / 4) / (0 ^ 2 + (k * (1 + s) / 2 + k * (1 - s) / 2) ^ 2 / 4) = s ^ 2 := by
  field_simp
  ring

/-- If the intrinsic rate is k(1 − s)/2 and the coupling rate is the larger value k(1 + s)/2, the model's transmission on resonance is s². -/
theorem resonant_transmission_of_overcoupled_rates (k s : ℝ) (hk : 0 < k) (hs : 0 < s)
    (hne : 0 ^ 2 + (k * (1 - s) / 2 + k * (1 + s) / 2) ^ 2 / 4 ≠ 0) :
    (0 ^ 2 + (k * (1 - s) / 2 - k * (1 + s) / 2) ^ 2 / 4) / (0 ^ 2 + (k * (1 - s) / 2 + k * (1 + s) / 2) ^ 2 / 4) = s ^ 2 := by
  field_simp
  ring

end TransmissionDipOfADiskResonator
